import Mathlib

/-!
# Marangoni stress and gravity in a film on a rising plate

A vertical plate rises from a bath at speed v and drags up a liquid film, whose surface is pulled downward by a surface-tension gradient with stress s. The flow is steady, slow and Newtonian, with small slopes, no slip and no liquid exchanged with the gas. Viscosity m and density r are constant, a is the gravitational acceleration, d the local film thickness and y the distance from the plate. k is surface tension times the third derivative of d with respect to height, taken positive in the velocity profile. The thickness bound is for the thin, flat, stress-free film higher up, and assumes k ≤ 0 at some station under the stress s. Q is r·a·m·v/s², and Hq is the value of H = d·s/(m·v) that maximizes the scaled flux without capillarity, H − H²/2 − Q·H³/3.
-/

open Real

namespace MarangoniStressAndGravityInA

/-- At y = 0 the velocity profile of the film takes the value v, the speed of the plate. -/
theorem velocity_at_plate_eq_plate_speed (d v m s r a k : ℝ) (hd : 0 < d) (hv : 0 < v) (hm : 0 < m) (hs : 0 < s) (hr : 0 < r)
    (ha : 0 < a) (hk : 0 < k) :
    v - s * 0 / m - (r * a - k) * (d * 0 - 0 ^ 2 / 2) / m = v := by
  ring

/-- At the film surface, y = d, the viscosity times the derivative of the velocity profile with respect to y equals −s. -/
theorem viscous_stress_at_surface_eq_neg_marangoni_stress (d v m s r a k : ℝ) (hd : 0 < d) (hv : 0 < v) (hm : 0 < m) (hs : 0 < s) (hr : 0 < r)
    (ha : 0 < a) (hk : 0 < k) :
    m * deriv (fun y ↦ v - s * y / m - (r * a - k) * (d * y - y ^ 2 / 2) / m) d = -s := by
  have hder : HasDerivAt (fun y ↦ v - s * y / m - (r * a - k) * (d * y - y ^ 2 / 2) / m) _ d :=
    ((((hasDerivAt_id' _).const_mul s).div_const m).const_sub v).fun_sub (((((hasDerivAt_id' _).const_mul d).fun_sub (((hasDerivAt_id' _).fun_pow 2).div_const 2)).const_mul (r * a - k)).div_const m)
  rw [hder.deriv]
  field_simp
  ring

/-- The derivative with respect to thickness of the upward flux per width, without gravity and capillarity, is zero at the thickness m·v/s. -/
theorem flux_without_gravity_stationary_at_thickness (v m s : ℝ) (hv : 0 < v) (hm : 0 < m) (hs : 0 < s) :
    deriv (fun d ↦ v * d - s * d ^ 2 / (2 * m)) (m * v / s) = 0 := by
  have hder : HasDerivAt (fun d ↦ v * d - s * d ^ 2 / (2 * m)) _ (m * v / s) :=
    ((hasDerivAt_id' _).const_mul v).fun_sub ((((hasDerivAt_id' _).fun_pow 2).const_mul s).div_const (2 * m))
  rw [hder.deriv]
  grind

/-- At the thickness m·v/s, the upward flux per width without gravity and capillarity equals m·v²/(2·s). -/
theorem flux_without_gravity_at_stationary_thickness (v m s : ℝ) (hv : 0 < v) (hm : 0 < m) (hs : 0 < s) :
    v * (m * v / s) - s * (m * v / s) ^ 2 / (2 * m) = m * v ^ 2 / (2 * s) := by
  field_simp
  ring

/-- The scaled thickness Hq = (√(1 + 4Q) − 1)/(2Q) solves the stationarity condition 1 − Hq − Q·Hq² = 0 of the scaled flux with gravity. -/
theorem scaled_thickness_satisfies_stationarity_equation (Q Hq : ℝ) (hQ : 0 < Q) (eHq : Hq = (√(1 + 4 * Q) - 1) / (2 * Q)) :
    1 - Hq - Q * Hq ^ 2 = 0 := by
  subst eHq
  grind

/-- The film thickness bound with the first gravity correction equals the gravity-free bound m·v/(2·s), linear in the plate speed, minus a term quadratic in the plate speed. -/
theorem first_order_thickness_bound_expanded (v m s r a : ℝ) (hv : 0 < v) (hm : 0 < m) (hs : 0 < s) (hr : 0 < r) (ha : 0 < a) :
    m * v / (2 * s) * (1 - 7 * r * a * m * v / (12 * s ^ 2)) = m * v / (2 * s) - 7 * r * a * m ^ 2 * v ^ 2 / (24 * s ^ 3) := by
  ring

end MarangoniStressAndGravityInA
